import Mathlib

/-!
# Translational entropy and the desorption prefactor

Molecules desorb from a dilute adlayer through a transition state that moves freely in the two directions along the surface. The adlayer entropy is assumed to be S_ad = a·S_gas − b·R, with constant a and b. Transition-state theory then gives the prefactor ν = (k_BT/h)·exp[((1 − a)·S_gas + b·R − S_tr/3)/R], where S_gas is the molar entropy of the gas and S_tr its translational part, both at a fixed standard pressure.

In the theorems, th is the thermal energy k_BT and ms the mass m of a molecule. In three dimensions s is the number of molecules per volume and g = (2πm)^(3/2)/h³; in two dimensions s is the number per area and g = 2πm/h². The translational free energy per molecule is −th·(ln(g·th^(3/2)/s) + 1) in three dimensions and −th·(ln(g·th/s) + 1) in two.
-/

open Real

namespace TranslationalEntropyAndTheDesorptionPrefactor

/-- In three dimensions, minus the derivative of the translational free energy per molecule with respect to th, at fixed density, is ln(g·th^(3/2)/s) + 5/2. This is the translational entropy per molecule in units of k_B. -/
theorem translational_entropy_three_dimensions (th g s : ℝ) (hth : 0 < th) (hg : 0 < g) (hs : 0 < s) :
    -deriv (fun th ↦ (-th) * (log (g * (√th) ^ 3 / s) + 1)) th = log (g * (√th) ^ 3 / s) + 5 / 2 := by
  have hder : HasDerivAt (fun th ↦ (-th) * (log (g * (√th) ^ 3 / s) + 1)) _ th :=
    (hasDerivAt_id' _).fun_neg.fun_mul (((((((hasDerivAt_id' _).sqrt (by positivity)).fun_pow 3).const_mul g).div_const s).log (by positivity)).add_const 1)
  rw [hder.deriv]
  grind

/-- In two dimensions, minus the derivative of the translational free energy per molecule with respect to th, at fixed density, is ln(g·th/s) + 2. This is the translational entropy per molecule in units of k_B. -/
theorem translational_entropy_two_dimensions (th g s : ℝ) (hth : 0 < th) (hg : 0 < g) (hs : 0 < s) :
    -deriv (fun th ↦ (-th) * (log (g * th / s) + 1)) th = log (g * th / s) + 2 := by
  have hder : HasDerivAt (fun th ↦ (-th) * (log (g * th / s) + 1)) _ th :=
    (hasDerivAt_id' _).fun_neg.fun_mul (((((hasDerivAt_id' _).const_mul g).div_const s).log (by positivity)).add_const 1)
  rw [hder.deriv]
  field_simp
  ring

/-- The mass-dependent part of ln ν at fixed temperature and fixed internal entropy, (1 − a)·(3/2)·ln ms − (1/2)·ln ms, has the derivative 1 − 3a/2 with respect to ln ms. -/
theorem prefactor_mass_exponent (ms a : ℝ) (hms : 0 < ms) (ha : 0 < a) :
    ms * deriv (fun ms ↦ (1 - a) * 3 / 2 * log ms - log ms / 2) ms = 1 - 3 * a / 2 := by
  have hder : HasDerivAt (fun ms ↦ (1 - a) * 3 / 2 * log ms - log ms / 2) _ ms :=
    (((hasDerivAt_id' _).log (by positivity)).const_mul ((1 - a) * 3 / 2)).fun_sub (((hasDerivAt_id' _).log (by positivity)).div_const 2)
  rw [hder.deriv]
  field_simp
  ring

/-- For a nonlinear molecule with classical rotation and constant vibrational entropy, the temperature-dependent part of ln ν is ln th + 4(1 − a)·ln th − (5/6)·ln th. It has the derivative 25/6 − 4a with respect to ln th. -/
theorem prefactor_temperature_exponent (th a : ℝ) (hth : 0 < th) (ha : 0 < a) :
    th * deriv (fun th ↦ log th + (1 - a) * 4 * log th - 5 / 6 * log th) th = 25 / 6 - 4 * a := by
  have hder : HasDerivAt (fun th ↦ log th + (1 - a) * 4 * log th - 5 / 6 * log th) _ th :=
    (((hasDerivAt_id' _).log (by positivity)).fun_add (((hasDerivAt_id' _).log (by positivity)).const_mul ((1 - a) * 4))).fun_sub (((hasDerivAt_id' _).log (by positivity)).const_mul (5 / 6))
  rw [hder.deriv]
  field_simp
  ring

end TranslationalEntropyAndTheDesorptionPrefactor
